import Mathlib

/-!
# Void fraction of copper-line defects under classifier errors

Defects in copper lines are either voids or residues, and a classifier labels each one "void" or "residue", with some errors. A defect drawn at random is a void with probability q and a residue with probability 1 − q. The classifier labels a void "void" with probability s, and a residue "void" with probability f. The probability that a defect drawn at random is labelled "void" is p = q s + (1 − q) f, which enters as a premise. The numbers q, s and f are taken as positive. Where a division by (s − f)² occurs, this square is assumed to be nonzero.
-/

open Real

namespace VoidFractionOfCopperLineDefects

/-- The probability of the label "void" minus the probability of a void equals the probability of a residue labelled "void" minus the probability of a void labelled "residue". -/
theorem labelled_sub_true_void_probability (q s f p : ℝ) (hq : 0 < q) (hs : 0 < s) (hf : 0 < f) (ep : p = q * s + (1 - q) * f) :
    p - q = (1 - q) * f - q * (1 - s) := by
  subst ep
  ring

/-- The variance p(1 − p) of a single label, divided by (s − f)², is the sum of a part q(1 − q) from the random defect type and a part from the random labels. The latter is the average of s(1 − s) for voids and f(1 − f) for residues, weighted by q and 1 − q and divided by (s − f)². -/
theorem scaled_label_variance_eq_type_part_add_label_part (q s f p : ℝ) (hq : 0 < q) (hs : 0 < s) (hf : 0 < f) (hne : (s - f) ^ 2 ≠ 0)
    (ep : p = q * s + (1 - q) * f) :
    p * (1 - p) / (s - f) ^ 2 = q * (1 - q) + (q * s * (1 - s) + (1 - q) * f * (1 - f)) / (s - f) ^ 2 := by
  subst ep
  grind

end VoidFractionOfCopperLineDefects
